import Mathlib

/-!
# Acceptor occupation and charge neutrality in a p-type semiconductor

A p-type semiconductor in thermal equilibrium at temperature T contains acceptors of total concentration N and no donors. Electrons are left out of the charge balance, and the holes, of concentration p, follow Boltzmann statistics: p = N_v·exp(−u), where N_v is the effective density of states of the valence band. Here u = (E_F − E_v)/kT is the Fermi level and v = E_A/kT the acceptor level, both measured from the valence-band edge E_v in units of kT. A fraction b of the acceptors has a bound state, with one ionised and four degenerate neutral configurations; the others are always ionised. With p₁ = N_v·exp(−v), the symbol a stands for p₁/4.
-/

open Real

namespace AcceptorOccupationAndChargeNeutralityIn

/-- The probability 4/(4 + exp(u − v)) that an existing bound state is neutral equals p/(p + p₁/4), with p and p₁ expressed in units of N_v. -/
theorem neutral_probability_eq_hole_concentration_form (u v : ℝ) (hu : 0 < u) (hv : 0 < v) :
    4 / (4 + exp (u - v)) = exp (-u) / (exp (-u) + exp (-v) / 4) := by
  simp only [Real.exp_add, Real.exp_sub, Real.exp_neg]
  field_simp

/-- The concentration of ionised acceptors, N − bNp/(p + a), minus the hole concentration p, becomes a quadratic polynomial in p when multiplied by −(p + a). -/
theorem neutrality_difference_eq_quadratic (p N a b : ℝ) (hp : 0 < p) (hN : 0 < N) (ha : 0 < a) (hb : 0 < b) :
    (-(p + a)) * (N - b * N * p / (p + a) - p) = p ^ 2 + p * (a - (1 - b) * N) - a * N := by
  field_simp
  ring

end AcceptorOccupationAndChargeNeutralityIn
